import Mathlib

/-!
# Critical thickness of a strained film: film stress, dislocation field and force balance

A film lies coherently on a thick substrate, both isotropic with shear modulus G and Poisson ratio nu. Its in-plane strain is the misfit fs. A misfit dislocation runs along the interface.

The edge part of its Burgers vector, of length bb, gives a plane-strain field at distance r from the line and angle th from that part: radial displacement ur, radial and hoop stress srr = −D·sin th/r, shear stress srt = D·cos th/r, with D = G·bb/(2π(1 − nu)) and core radius r0.

In the force balance, bb is the length of the whole Burgers vector, Aang its angle with the line, and cB the cosine of its angle with the in-plane normal to the line. hform is the critical thickness, and Lg stands for ln(hform/bb) + 1. The ratio hform/bb is called z, and kz = z/(ln z + 1).
-/

open Real

namespace CriticalThicknessOfAStrainedFilm

/-- For in-plane strains fs and a normal strain of −2·nu·fs/(1 − nu), the in-plane stress from Hooke's law equals 2G(1 + nu)/(1 − nu)·fs. -/
theorem film_stress_from_misfit_strain (G fs nu : ℝ) (hG : 0 < G) (hfs : 0 < fs) (hnu : 0 < nu) (hne : 1 - 2 * nu ≠ 0)
    (hne1 : 1 - nu ≠ 0) :
    2 * G * (fs + nu / (1 - 2 * nu) * (2 * fs - 2 * nu * fs / (1 - nu))) = 2 * G * (1 + nu) / (1 - nu) * fs := by
  field_simp
  ring

/-- The stresses of the edge part satisfy the radial equilibrium equation, in which the equal radial and hoop stresses cancel. -/
theorem edge_stress_radial_equilibrium (G bb r nu th : ℝ) (hG : 0 < G) (hbb : 0 < bb) (hr : 0 < r) (hnu : 0 < nu)
    (hne : 2 * π * (1 - nu) ≠ 0) :
    deriv (fun r ↦ (-(G * bb / (2 * π * (1 - nu)))) * sin th / r) r + deriv (fun th ↦ G * bb / (2 * π * (1 - nu)) * cos th / r) th / r = 0 := by
  have hder1 : HasDerivAt (fun r ↦ (-(G * bb / (2 * π * (1 - nu)))) * sin th / r) _ r :=
    (hasDerivAt_const _ ((-(G * bb / (2 * π * (1 - nu)))) * sin th)).fun_div (hasDerivAt_id' _) (by positivity)
  have hder2 : HasDerivAt (fun th ↦ G * bb / (2 * π * (1 - nu)) * cos th / r) _ th :=
    ((hasDerivAt_id' _).cos.const_mul (G * bb / (2 * π * (1 - nu)))).div_const r
  rw [hder1.deriv, hder2.deriv]
  ring

/-- The stresses of the edge part satisfy the equilibrium equation in the angular direction. -/
theorem edge_stress_angular_equilibrium (G bb r nu th D srt : ℝ) (hG : 0 < G) (hbb : 0 < bb) (hr : 0 < r) (hnu : 0 < nu)
    (hne : 2 * π * (1 - nu) ≠ 0) (eD : D = G * bb / (2 * π * (1 - nu)))
    (esrt : srt = D * cos th / r) :
    deriv (fun r ↦ G * bb / (2 * π * (1 - nu)) * cos th / r) r + deriv (fun th ↦ (-(G * bb / (2 * π * (1 - nu)))) * sin th / r) th / r + 2 * srt / r = 0 := by
  subst esrt eD
  have hder1 : HasDerivAt (fun r ↦ G * bb / (2 * π * (1 - nu)) * cos th / r) _ r :=
    (hasDerivAt_const _ (G * bb / (2 * π * (1 - nu)) * cos th)).fun_div (hasDerivAt_id' _) (by positivity)
  have hder2 : HasDerivAt (fun th ↦ (-(G * bb / (2 * π * (1 - nu)))) * sin th / r) _ th :=
    ((hasDerivAt_id' _).sin.const_mul (-(G * bb / (2 * π * (1 - nu))))).div_const r
  rw [hder1.deriv, hder2.deriv]
  ring

/-- The radial strain of the edge part, the derivative of the radial displacement with respect to r, equals the Hooke's law value (1 − 2·nu)·srr/(2G). -/
theorem edge_radial_strain_eq_hooke (G bb r r0 nu th D srr : ℝ) (hG : 0 < G) (hbb : 0 < bb) (hr : 0 < r) (hr0 : 0 < r0)
    (hnu : 0 < nu) (hne : 2 * π * (1 - nu) ≠ 0) (eD : D = G * bb / (2 * π * (1 - nu)))
    (esrr : srr = (-D) * sin th / r) :
    deriv (fun r ↦ G * bb / (2 * π * (1 - nu)) / (2 * G) * (2 * (1 - nu) * th * cos th - (1 - 2 * nu) * sin th * log (r / r0))) r = (1 - 2 * nu) * srr / (2 * G) := by
  subst esrr eD
  have hder : HasDerivAt (fun r ↦ G * bb / (2 * π * (1 - nu)) / (2 * G) * (2 * (1 - nu) * th * cos th - (1 - 2 * nu) * sin th * log (r / r0))) _ r :=
    (((((hasDerivAt_id' _).div_const r0).log (by positivity)).const_mul ((1 - 2 * nu) * sin th)).const_sub (2 * (1 - nu) * th * cos th)).const_mul (G * bb / (2 * π * (1 - nu)) / (2 * G))
  rw [hder.deriv]
  field_simp

/-- The hoop strain of the edge part, computed from its angular and radial displacements, equals (1 − 2·nu)·srr/(2G). -/
theorem edge_hoop_strain_eq_hooke (G bb r r0 nu th D srr ur : ℝ) (hG : 0 < G) (hbb : 0 < bb) (hr : 0 < r) (hr0 : 0 < r0)
    (hnu : 0 < nu) (hne : 2 * π * (1 - nu) ≠ 0) (eD : D = G * bb / (2 * π * (1 - nu)))
    (esrr : srr = (-D) * sin th / r)
    (eur : ur = D / (2 * G) * (2 * (1 - nu) * th * cos th - (1 - 2 * nu) * sin th * log (r / r0))) :
    (deriv (fun th ↦ (-(G * bb / (2 * π * (1 - nu)))) / (2 * G) * ((1 - 2 * nu) * cos th * log (r / r0) + 2 * (1 - nu) * th * sin th + cos th)) th + ur) / r = (1 - 2 * nu) * srr / (2 * G) := by
  subst eur esrr eD
  have hder : HasDerivAt (fun th ↦ (-(G * bb / (2 * π * (1 - nu)))) / (2 * G) * ((1 - 2 * nu) * cos th * log (r / r0) + 2 * (1 - nu) * th * sin th + cos th)) _ th :=
    (((((hasDerivAt_id' _).cos.const_mul (1 - 2 * nu)).mul_const (log (r / r0))).fun_add (((hasDerivAt_id' _).const_mul (2 * (1 - nu))).fun_mul (hasDerivAt_id' _).sin)).fun_add (hasDerivAt_id' _).cos).const_mul ((-(G * bb / (2 * π * (1 - nu)))) / (2 * G))
  rw [hder.deriv]
  ring

/-- At the thickness hform = bb(1 − nu·cos²Aang)·Lg/(8π·fs(1 + nu)·cB), the misfit force equals the line tension, with the logarithmic factor written as a given positive number Lg. -/
theorem misfit_force_eq_line_tension_at_hform (G bb fs Lg cB nu Aang hform : ℝ) (hG : 0 < G) (hbb : 0 < bb) (hfs : 0 < fs)
    (hLg : 0 < Lg) (hcB : 0 < cB) (hnu : 0 < nu) (hne : 1 - nu ≠ 0)
    (hne1 : 4 * π * (1 - nu) ≠ 0)
    (ehform : hform = bb * (1 - nu * (cos Aang) ^ 2) * Lg / (8 * π * fs * (1 + nu) * cB)) :
    2 * G * (1 + nu) / (1 - nu) * fs * hform * bb * cB = G * bb ^ 2 * (1 - nu * (cos Aang) ^ 2) * Lg / (4 * π * (1 - nu)) := by
  subst ehform
  field_simp
  ring

/-- The relative change of kz per relative change of z, that is z·(dkz/dz)/kz, equals ln z/(ln z + 1). -/
theorem log_log_slope_of_kz_against_z (z kz : ℝ) (hz : 0 < z) (hne : log z + 1 ≠ 0) (hne1 : kz ≠ 0)
    (ekz : kz = z / (log z + 1)) :
    z * deriv (fun z ↦ z / (log z + 1)) z / kz = log z / (log z + 1) := by
  subst ekz
  have hder : HasDerivAt (fun z ↦ z / (log z + 1)) _ z :=
    (hasDerivAt_id' _).fun_div (((hasDerivAt_id' _).log (by positivity)).add_const 1) hne
  rw [hder.deriv]
  field_simp
  ring

end CriticalThicknessOfAStrainedFilm
